import Mathlib

/-!
# Cubic coupling of an infrared and a Raman mode under inversion and at a polar equilibrium

Two nondegenerate zone-centre modes of a crystal are described by mass-weighted coordinates. Inversion reverses the sign of the infrared-active coordinate u and leaves the Raman-active coordinate y unchanged. The angular frequencies of the two modes are wi (infrared) and wr (Raman). Vf is a trial model energy per unit cell, made of the harmonic terms and both mixed cubic terms, −G·y·u² and −Fc·u·y².

For a crystal with a polar equilibrium, the infrared coordinate is written as P + q, where P is its equilibrium value and q the displacement from it. The fourth-order coupling is then −(eta/2)·(P + q)²·y², with coupling constant eta. All quantities except Vf are taken as positive.
-/

open Real

namespace CubicCouplingOfAnInfraredAnd

/-- Inversion, which turns u into −u and keeps y, changes the trial energy by 2·Fc·u·y². -/
theorem trial_energy_change_under_inversion (u y wr wi G Fc Vf : ℝ) (hu : 0 < u) (hy : 0 < y) (hwr : 0 < wr) (hwi : 0 < wi)
    (hG : 0 < G) (hFc : 0 < Fc)
    (eVf : Vf = wi ^ 2 * u ^ 2 / 2 + wr ^ 2 * y ^ 2 / 2 - G * y * u ^ 2 - Fc * u * y ^ 2) :
    wi ^ 2 * (-u) ^ 2 / 2 + wr ^ 2 * y ^ 2 / 2 - G * y * (-u) ^ 2 - Fc * (-u) * y ^ 2 - Vf = 2 * Fc * u * y ^ 2 := by
  subst eVf
  ring

/-- Expanded about the polar equilibrium, the fourth-order coupling is the sum of a term quadratic in the Raman coordinate, the cubic term −eta·P·q·y² and a fourth-order term in q and y. -/
theorem quartic_coupling_expanded_about_polar_equilibrium (y P q eta : ℝ) (hy : 0 < y) (hP : 0 < P) (hq : 0 < q) (heta : 0 < eta) :
    (-eta) * (P + q) ^ 2 * y ^ 2 / 2 = (-eta) * P ^ 2 * y ^ 2 / 2 - eta * P * q * y ^ 2 - eta * q ^ 2 * y ^ 2 / 2 := by
  ring

end CubicCouplingOfAnInfraredAnd
